import Mathlib

/-!
# Macrospin in field and current: energy derivative and slopes of the flow at the poles

A magnetic tunnel junction's free layer is a macrospin with saturation magnetisation Mₛ, volume V, anisotropy field Bₖ > 0 and gyromagnetic ratio γ. Easy axis, constant field B and spin polarisation lie along z. Positive current I favours the down state; thermal and field-like torques are neglected.

Here th is the polar angle, u = cos(th), hf = B/Bₖ, and a is the Gilbert damping. The reduced current is ic = I/I₀, with I₀ = 2e·a·MₛVBₖ/(ħη). The spin-torque efficiency is taken as η(1 + q·u), so it equals η(1 ± q) at the poles u = ±1; q = 0 means constant efficiency.

The energy in units of MₛVBₖ is −(hf·cos(th) + cos²(th)/2). With time t in units of 1/(γBₖ), the flow of u is taken as

du/dt = a(1 − u²)(u + hf − ic(1 + q·u))/(1 + a²).
-/

open Real

namespace MacrospinInFieldAndCurrentEnergy

/-- For a positive polar angle th, the derivative of the reduced Zeeman plus anisotropy energy with respect to th is sin(th)·(hf + cos(th)). -/
theorem reduced_energy_deriv_polar_angle (hf th : ℝ) (hth : 0 < th) :
    deriv (fun th ↦ -(hf * cos th + (cos th) ^ 2 / 2)) th = sin th * (hf + cos th) := by
  have hder : HasDerivAt (fun th ↦ -(hf * cos th + (cos th) ^ 2 / 2)) _ th :=
    (((hasDerivAt_id' _).cos.const_mul hf).fun_add (((hasDerivAt_id' _).cos.fun_pow 2).div_const 2)).fun_neg
  rw [hder.deriv]
  ring

/-- For positive damping, the derivative of the flow du/dt with respect to u at the up pole u = 1 is −2a(1 + hf − ic(1 + q))/(1 + a²). -/
theorem flow_slope_at_up_pole (a hf ic q : ℝ) (ha : 0 < a) :
    deriv (fun u ↦ a * (1 - u ^ 2) * (u + hf - ic * (1 + q * u)) / (1 + a ^ 2)) 1 = (-2) * a * (1 + hf - ic * (1 + q)) / (1 + a ^ 2) := by
  have hder : HasDerivAt (fun u ↦ a * (1 - u ^ 2) * (u + hf - ic * (1 + q * u)) / (1 + a ^ 2)) _ 1 :=
    (((((hasDerivAt_id' _).fun_pow 2).const_sub 1).const_mul a).fun_mul (((hasDerivAt_id' _).add_const hf).fun_sub ((((hasDerivAt_id' _).const_mul q).const_add 1).const_mul ic))).div_const (1 + a ^ 2)
  rw [hder.deriv]
  ring

/-- For positive damping, the derivative of the flow du/dt with respect to u at the down pole u = −1 is −2a(1 − hf + ic(1 − q))/(1 + a²). -/
theorem flow_slope_at_down_pole (a hf ic q : ℝ) (ha : 0 < a) :
    deriv (fun u ↦ a * (1 - u ^ 2) * (u + hf - ic * (1 + q * u)) / (1 + a ^ 2)) (-1) = (-2) * a * (1 - hf + ic * (1 - q)) / (1 + a ^ 2) := by
  have hder : HasDerivAt (fun u ↦ a * (1 - u ^ 2) * (u + hf - ic * (1 + q * u)) / (1 + a ^ 2)) _ (-1) :=
    (((((hasDerivAt_id' _).fun_pow 2).const_sub 1).const_mul a).fun_mul (((hasDerivAt_id' _).add_const hf).fun_sub ((((hasDerivAt_id' _).const_mul q).const_add 1).const_mul ic))).div_const (1 + a ^ 2)
  rw [hder.deriv]
  ring

end MacrospinInFieldAndCurrentEnergy
